import Mathlib

/-!
# Scharfetter–Gummel current on a mesh edge with a linear electron temperature

Electrons flow along a mesh edge of length Le in silicon, with current density J = μk d(nT)/dx − qμn dψ/dx (density n, temperature T, potential ψ, mobility μ, elementary charge q, Boltzmann's constant k). J and μ are constant, T is linear, and ψ is linear unless space charge is added. The end nodes have positive densities u1, u2 and positive temperatures t1, t2; xi = x/Le, Tx is T at xi, and Tms is the logarithmic mean temperature. With potential step Δψ, v = qΔψ/k and agen = (v − (t2 − t1))/Le.

The model edge has t2 = 2·t1 and v = 3·t1. There th = T/t1 = 1 + xi, G = μk·t1/Le, and nq is the quadratic density profile (4·u1 − u2)/3 + (u2 − u1)·th²/3. For uniform charge density qN and permittivity ε, bs = q²N·Le²/(2εk·t1).
-/

open Real

namespace ScharfetterGummelCurrentOnAMesh

/-- On the model edge, for th > 0, the pressure-gradient term d(nq·th)/dth and the drift term −3·nq of J/G add up to the constant (2/3)(u2 − 4·u1). -/
theorem quadratic_profile_pressure_plus_drift_is_constant (th u1 u2 nq : ℝ) (hth : 0 < th) (hu1 : 0 < u1) (hu2 : 0 < u2)
    (enq : nq = (4 * u1 - u2) / 3 + (u2 - u1) * th ^ 2 / 3) :
    deriv (fun th ↦ ((4 * u1 - u2) / 3 + (u2 - u1) * th ^ 2 / 3) * th) th - 3 * nq = 2 * (u2 - 4 * u1) / 3 := by
  subst enq
  have hder : HasDerivAt (fun th ↦ ((4 * u1 - u2) / 3 + (u2 - u1) * th ^ 2 / 3) * th) _ th :=
    (((((hasDerivAt_id' _).fun_pow 2).const_mul (u2 - u1)).div_const 3).const_add ((4 * u1 - u2) / 3)).fun_mul (hasDerivAt_id' _)
  rw [hder.deriv]
  ring

/-- On the model edge, for th > 0, the quadratic profile satisfies the expanded current law J/G = th·d(nq)/dth − 2·nq with the constant value J/G = (2/3)(u2 − 4·u1). -/
theorem quadratic_profile_solves_expanded_current_law (th u1 u2 nq : ℝ) (hth : 0 < th) (hu1 : 0 < u1) (hu2 : 0 < u2)
    (enq : nq = (4 * u1 - u2) / 3 + (u2 - u1) * th ^ 2 / 3) :
    th * deriv (fun th ↦ (4 * u1 - u2) / 3 + (u2 - u1) * th ^ 2 / 3) th - 2 * nq = 2 * (u2 - 4 * u1) / 3 := by
  subst enq
  have hder : HasDerivAt (fun th ↦ (4 * u1 - u2) / 3 + (u2 - u1) * th ^ 2 / 3) _ th :=
    ((((hasDerivAt_id' _).fun_pow 2).const_mul (u2 - u1)).div_const 3).const_add ((4 * u1 - u2) / 3)
  rw [hder.deriv]
  ring

/-- At the first node, th = 1, the quadratic profile equals the nodal density u1. -/
theorem quadratic_profile_at_first_node (u1 u2 : ℝ) (hu1 : 0 < u1) (hu2 : 0 < u2) :
    (4 * u1 - u2) / 3 + (u2 - u1) * 1 ^ 2 / 3 = u1 := by
  ring

/-- At the second node, th = 2, the quadratic profile equals the nodal density u2. -/
theorem quadratic_profile_at_second_node (u1 u2 : ℝ) (hu1 : 0 < u1) (hu2 : 0 < u2) :
    (4 * u1 - u2) / 3 + (u2 - u1) * 2 ^ 2 / 3 = u2 := by
  ring

/-- Let Tx = t1 + (t2 − t1)·xi with t2 ≠ t1. For xi > 0 with Tx ≠ 0, the coordinate s = Le·ln(Tx/t1)/(t2 − t1) satisfies ds/dx = (ds/dxi)/Le = 1/Tx. -/
theorem log_coordinate_derivative_is_inverse_temperature (xi t1 t2 Le Tx : ℝ) (hxi : 0 < xi) (ht1 : 0 < t1) (ht2 : 0 < t2) (hLe : 0 < Le)
    (hne : t2 - t1 ≠ 0) (hne1 : Tx ≠ 0) (eTx : Tx = t1 + (t2 - t1) * xi) :
    deriv (fun xi ↦ Le * log ((t1 + (t2 - t1) * xi) / t1) / (t2 - t1)) xi / Le = 1 / Tx := by
  subst eTx
  have hder : HasDerivAt (fun xi ↦ Le * log ((t1 + (t2 - t1) * xi) / t1) / (t2 - t1)) _ xi :=
    ((((((hasDerivAt_id' _).const_mul (t2 - t1)).const_add t1).div_const t1).log (by positivity)).const_mul Le).div_const (t2 - t1)
  rw [hder.deriv]
  field_simp

/-- For t2 ≠ t1, the coordinate s = Le·ln(Tx/t1)/(t2 − t1) takes the value Le/Tms at the second node, xi = 1, where Tms = (t2 − t1)/ln(t2/t1). -/
theorem log_coordinate_at_second_node_is_length_over_log_mean (t1 t2 Le Tms : ℝ) (ht1 : 0 < t1) (ht2 : 0 < t2) (hLe : 0 < Le) (hne : log (t2 / t1) ≠ 0)
    (hne1 : t2 - t1 ≠ 0) (hne2 : Tms ≠ 0) (eTms : Tms = (t2 - t1) / log (t2 / t1)) :
    Le * log ((t1 + (t2 - t1) * 1) / t1) / (t2 - t1) = Le / Tms := by
  subst eTms
  field_simp
  ring

/-- At the midpoint of the model edge, th = 3/2, the quadratic profile equals (7·u1 + 5·u2)/12. -/
theorem quadratic_profile_at_midpoint (u1 u2 : ℝ) (hu1 : 0 < u1) (hu2 : 0 < u2) :
    (4 * u1 - u2) / 3 + (u2 - u1) * (3 / 2) ^ 2 / 3 = (7 * u1 + 5 * u2) / 12 := by
  ring

/-- With the midpoint density n₃ = (7·u1 + 5·u2)/12, the Scharfetter–Gummel expression (2/5)(4·n₃ − 9·u1) for J/G on the left half of the model edge equals the whole-edge value (2/3)(u2 − 4·u1). -/
theorem left_half_current_equals_whole_edge_current (u1 u2 : ℝ) (hu1 : 0 < u1) (hu2 : 0 < u2) :
    2 * (4 * ((7 * u1 + 5 * u2) / 12) - 9 * u1) / 5 = 2 * (u2 - 4 * u1) / 3 := by
  ring

/-- With the midpoint density n₃ = (7·u1 + 5·u2)/12, the Scharfetter–Gummel expression (2/7)(9·u2 − 16·n₃) for J/G on the right half of the model edge equals the whole-edge value (2/3)(u2 − 4·u1). -/
theorem right_half_current_equals_whole_edge_current (u1 u2 : ℝ) (hu1 : 0 < u1) (hu2 : 0 < u2) :
    2 * (9 * u2 - 16 * ((7 * u1 + 5 * u2) / 12)) / 7 = 2 * (u2 - 4 * u1) / 3 := by
  ring

/-- For v > 0, the centred-difference expression for J/(μk), namely ((t1 + t2)/2)·(u2 − u1)/Le − agen·(u1 + u2)/2, has derivative (t1 + t2 − agen·Le)/(2·Le) with respect to the nodal density u2. -/
theorem centred_difference_weight_of_second_density (u1 u2 t1 t2 v Le agen : ℝ) (hu1 : 0 < u1) (hu2 : 0 < u2) (ht1 : 0 < t1) (ht2 : 0 < t2)
    (hv : 0 < v) (hLe : 0 < Le) (eagen : agen = (v - (t2 - t1)) / Le) :
    deriv (fun u2 ↦ (t1 + t2) / 2 * (u2 - u1) / Le - (v - (t2 - t1)) / Le * (u1 + u2) / 2) u2 = (t1 + t2 - agen * Le) / (2 * Le) := by
  subst eagen
  have hder : HasDerivAt (fun u2 ↦ (t1 + t2) / 2 * (u2 - u1) / Le - (v - (t2 - t1)) / Le * (u1 + u2) / 2) _ u2 :=
    ((((hasDerivAt_id' _).sub_const u1).const_mul ((t1 + t2) / 2)).div_const Le).fun_sub ((((hasDerivAt_id' _).const_add u1).const_mul ((v - (t2 - t1)) / Le)).div_const 2)
  rw [hder.deriv]
  field_simp

/-- On the model edge with space charge bs > 0, the potential 3(th − 1) + bs·(th − 1)(2 − th), measured from the first node in units of k·t1/q, equals 3/2 + bs/4 at the midpoint th = 3/2. -/
theorem midpoint_potential_with_uniform_space_charge (bs : ℝ) (hbs : 0 < bs) :
    3 * (3 / 2 - 1) + bs * (3 / 2 - 1) * (2 - 3 / 2) = 3 / 2 + bs / 4 := by
  ring

end ScharfetterGummelCurrentOnAMesh
